import Mathlib

/-!
# Coupled-cluster residual of one electron pair: difference formula and Jacobian entries

In a model of H₂O, one O–H bond pair is correlated and the other electrons are frozen. The orthonormal determinants are the reference |0⟩, whose energy is taken as zero, and |a⟩, with the pair in virtual orbital a. The cluster operator T = Σₐ tₐ|a⟩⟨0| has real amplitudes and obeys T² = 0. The correlation energy is therefore E = K·t and the residual is f(t) = K + At − (K·t)t, where Kₐ = ⟨a|H|0⟩ and A has the elements ⟨a|H|b⟩.

The theorems treat the first residual component for two virtual orbitals:
f₁ = k1 + A11·x1 + A12·x2 − (k1·x1 + k2·x2)·x1.
Here x1, x2 are the amplitudes t₁, t₂, and y1, y2 are the components of a second amplitude vector t′. The couplings are k1 = K₁ and k2 = K₂, while A11 = ⟨1|H|1⟩ and A12 = ⟨1|H|2⟩.
-/

open Real

namespace CoupledClusterResidualOfOneElectron

/-- For two virtual orbitals, the difference f₁(t) − f₁(t′), in which the constant k1 cancels, equals the first component of [A − (K·t)I − t′Kᵀ](t − t′). -/
theorem first_residual_difference_factorization (x1 x2 y1 y2 k1 k2 A11 A12 : ℝ) :
    A11 * x1 + A12 * x2 - (k1 * x1 + k2 * x2) * x1 - (A11 * y1 + A12 * y2 - (k1 * y1 + k2 * y2) * y1) = (A11 - (k1 * x1 + k2 * x2) - y1 * k1) * (x1 - y1) + (A12 - y1 * k2) * (x2 - y2) := by
  ring

/-- The derivative of the residual component f₁ with respect to its own amplitude x1 is A11 minus the correlation energy k1·x1 + k2·x2, minus x1·k1. -/
theorem residual_jacobian_first_diagonal_entry (x1 x2 k1 k2 A11 A12 : ℝ) :
    deriv (fun x1 ↦ k1 + A11 * x1 + A12 * x2 - (k1 * x1 + k2 * x2) * x1) x1 = A11 - (k1 * x1 + k2 * x2) - x1 * k1 := by
  have hder : HasDerivAt (fun x1 ↦ k1 + A11 * x1 + A12 * x2 - (k1 * x1 + k2 * x2) * x1) _ x1 :=
    ((((hasDerivAt_id' _).const_mul A11).const_add k1).add_const (A12 * x2)).fun_sub ((((hasDerivAt_id' _).const_mul k1).add_const (k2 * x2)).fun_mul (hasDerivAt_id' _))
  rw [hder.deriv]
  ring

/-- The derivative of the residual component f₁ with respect to the other amplitude x2 is A12 − x1·k2. -/
theorem residual_jacobian_off_diagonal_entry (x1 x2 k1 k2 A11 A12 : ℝ) :
    deriv (fun x2 ↦ k1 + A11 * x1 + A12 * x2 - (k1 * x1 + k2 * x2) * x1) x2 = A12 - x1 * k2 := by
  have hder : HasDerivAt (fun x2 ↦ k1 + A11 * x1 + A12 * x2 - (k1 * x1 + k2 * x2) * x1) _ x2 :=
    (((hasDerivAt_id' _).const_mul A12).const_add (k1 + A11 * x1)).fun_sub ((((hasDerivAt_id' _).const_mul k2).const_add (k1 * x1)).mul_const x1)
  rw [hder.deriv]
  ring

end CoupledClusterResidualOfOneElectron
